import Mathlib

/-!
# Hole current at the junction of an avalanching p⁺n diode

In the depletion layer of a reverse-biased p⁺n junction with uniform donor density N and permittivity ε, the field E falls linearly from its peak at the junction to zero at the depletion edge. Electrons and holes create α and β pairs per unit length of drift. With s = ε/(qN), q the elementary charge, E₁ a reference field and z = E/E₁, the model takes sE₁β = z and sE₁α = z + 1/(1 + z). The continuity equations then give the hole fraction of the total current as (c + z + z²/2 + z³/3)/(1 + z), where c is its value at the depletion edge.

y is the value of z at the junction. Mps = 1/(1 − y²/2 − y³/3) is the total current divided by the injected hole current when only holes are injected, and Mns = (1 + y)·Mps is the corresponding factor for electrons.
-/

open Real

namespace HoleCurrentAtTheJunctionOf

/-- If the hole fraction of the current at the depletion edge is the reciprocal of the hole multiplication factor, the model's formula gives a hole fraction of 1 at the junction. -/
theorem hole_fraction_at_junction_for_hole_injection (y : ℝ) (hy : 0 < y) (hne : 1 / (1 - y ^ 2 / 2 - y ^ 3 / 3) ≠ 0)
    (hne1 : 1 - y ^ 2 / 2 - y ^ 3 / 3 ≠ 0) :
    (1 / (1 / (1 - y ^ 2 / 2 - y ^ 3 / 3)) + y + y ^ 2 / 2 + y ^ 3 / 3) / (1 + y) = 1 := by
  field_simp
  ring

/-- If the hole current is zero at the depletion edge, the model's formula gives a hole fraction at the junction equal to 1 minus the reciprocal of the electron multiplication factor. -/
theorem hole_fraction_at_junction_for_electron_injection (y Mps Mns : ℝ) (hy : 0 < y) (hne : 1 - y ^ 2 / 2 - y ^ 3 / 3 ≠ 0) (hne1 : Mns ≠ 0)
    (eMps : Mps = 1 / (1 - y ^ 2 / 2 - y ^ 3 / 3)) (eMns : Mns = (1 + y) * Mps) :
    (y + y ^ 2 / 2 + y ^ 3 / 3) / (1 + y) = 1 - 1 / Mns := by
  subst eMns eMps
  field_simp
  ring

end HoleCurrentAtTheJunctionOf
